import Mathlib

/-!
# Radiating wire heated by a direct current

A long straight wire of circular cross-section carries a steady direct current and loses heat from its surface by radiation alone, to black walls. Its radius is a, its electrical resistivity p, its thermal conductivity k and its total hemispherical emissivity g; s is the Stefan–Boltzmann constant. T is the surface temperature. The emission of the walls is neglected, except where they have the temperature Tv; the wire then absorbs the fraction al of the wall radiation that falls on it.

Near a cold clamp, heat also flows along the wire. There p, k and g are constant, T is the local temperature, taken as uniform over the cross-section, T0 is the temperature far from the clamp, and u = T/T0. With z the distance from the clamp, the steady heat balance is d²T/dz² = 2gs(T⁴ − T0⁴)/(ka).
-/

open Real

namespace RadiatingWireHeatedByADirect

/-- For uniform heat release q = 2gsT⁴/a per unit volume, the temperature difference qa²/(4k) between axis and surface equals gsT⁴a/(2k). -/
theorem core_surface_temperature_difference (a g s T k : ℝ) (ha : 0 < a) (hg : 0 < g) (hs : 0 < s) (hT : 0 < T) (hk : 0 < k) :
    2 * g * s * T ^ 4 / a * a ^ 2 / (4 * k) = g * s * T ^ 4 * a / (2 * k) := by
  field_simp
  ring

/-- The polynomial u⁵ − 5u + 4 in the reduced temperature, to which (du/dz)² is proportional near the clamp, is (1 − u)² times u³ + 2u² + 3u + 4. -/
theorem reduced_temperature_polynomial_factorization (u : ℝ) (hu : 0 < u) :
    u ^ 5 - 5 * u + 4 = (1 - u) ^ 2 * (u ^ 3 + 2 * u ^ 2 + 3 * u + 4) := by
  ring

/-- The squared current 2π²a³s(gT⁴ − al·Tv⁴)/p for walls at Tv, divided by the squared current 2π²a³gsT⁴/p for walls without emission, is 1 − (al/g)(Tv/T)⁴. -/
theorem squared_current_ratio_warm_to_cold_walls (a p g s T al Tv : ℝ) (ha : 0 < a) (hp : 0 < p) (hg : 0 < g) (hs : 0 < s) (hT : 0 < T)
    (hal : 0 < al) (hTv : 0 < Tv) :
    2 * π ^ 2 * a ^ 3 * s * (g * T ^ 4 - al * Tv ^ 4) / p / (2 * π ^ 2 * a ^ 3 * g * s * T ^ 4 / p) = 1 - al / g * (Tv / T) ^ 4 := by
  field_simp

end RadiatingWireHeatedByADirect
